import Mathlib

/-!
# Next-order terms in the depairing current of a clean BCS superconductor

A clean, weakly coupled BCS superconductor with uniform gap Δ and superflow velocity v_s is in equilibrium with its lattice at temperature T just below T_c. The current's magnetic field is neglected. With Fermi momentum p_F, put x = (Δ/πk_BT)² and y = (p_F·v_s/πk_BT)². The gap equation and superfluid fraction expand as

ln(T_c/T) = c₃(x + 2y/3) − c₅(3x²/4 + 2xy + 2y²/5) + …,
n_s/n = 2x[c₃ − c₅(3x/2 + 6y/5) + …],

where c₃ = 7ζ(3)/8 and c₅ = 31ζ(5)/32. In the theorems, L is ln(T_c/T)/c₃, including the factor 1/c₃. The symbols x0 and y0 are the values of x and y at which the current, proportional to n_s·v_s, peaks when only the c₃ terms are kept. Their values x0 = 2L/3 and y0 = L/2 are taken as hypotheses. The theorems evaluate the two polynomials multiplying −c₅ there.
-/

open Real

namespace NextOrderTermsInTheDepairing

/-- At the leading-order current maximum x0 = 2L/3, y0 = L/2, with L > 0, the polynomial 3x0²/4 + 2·x0·y0 + 2y0²/5 of the gap equation, divided by the reduced squared gap x0, equals 33L/20. -/
theorem gap_equation_quadratic_term_over_x0_at_current_maximum (L x0 y0 : ℝ) (hL : 0 < L) (ex0 : x0 = 2 * L / 3) (ey0 : y0 = L / 2) :
    (3 * x0 ^ 2 / 4 + 2 * x0 * y0 + 2 * y0 ^ 2 / 5) / x0 = 33 * L / 20 := by
  subst ey0 ex0
  field_simp
  ring

/-- At the leading-order current maximum x0 = 2L/3, y0 = L/2, with L > 0, the polynomial 3x0/2 + 6y0/5 that multiplies −c₅ in the bracket of the superfluid fraction equals 8L/5. -/
theorem superfluid_fraction_correction_term_at_current_maximum (L x0 y0 : ℝ) (hL : 0 < L) (ex0 : x0 = 2 * L / 3) (ey0 : y0 = L / 2) :
    3 * x0 / 2 + 6 * y0 / 5 = 8 * L / 5 := by
  subst ey0 ex0
  ring

end NextOrderTermsInTheDepairing
